import Mathlib

/-!
# A memristive cell under alternating set and reset pulses

A memristive cell's state y lies between 0 and 1. It obeys dy/dt = a(1−y) during set pulses and dy/dt = −by during reset pulses, with constant positive rates a and b, and is unchanged between pulses. From the initial state x, time t of set gives xset and time t of reset gives xres. The pulse strengths are A = a·(set duration) and B = b·(reset duration), with p = exp(−A), q = exp(−B) and lam = exp(−A−B). One set pulse takes x to Sx, one reset pulse to Rx. Under alternating pulses, ustar and vstar are the periodic levels after set and after reset; their closed forms are taken as given. In the averaged model both pulses act at once, t is instead the continuous cycle number, xav is the state and xb = A/(A+B) is the steady state.
-/

open Real

namespace AMemristiveCellUnderAlternatingSet

/-- The state xset = 1 − (1 − x)·exp(−at) satisfies the set equation: its time derivative is a(1 − xset). -/
theorem set_solution_satisfies_rate_equation (a t x xset : ℝ) (ha : 0 < a) (ht : 0 < t) (hx : 0 < x)
    (exset : xset = 1 - (1 - x) * exp ((-a) * t)) :
    deriv (fun t ↦ 1 - (1 - x) * exp ((-a) * t)) t = a * (1 - xset) := by
  subst exset
  have hder : HasDerivAt (fun t ↦ 1 - (1 - x) * exp ((-a) * t)) _ t :=
    (((hasDerivAt_id' _).const_mul (-a)).exp.const_mul (1 - x)).const_sub 1
  rw [hder.deriv]
  ring

/-- The state xres = x·exp(−bt) satisfies the reset equation: its time derivative is −b·xres. -/
theorem reset_solution_satisfies_rate_equation (b t x xres : ℝ) (hb : 0 < b) (ht : 0 < t) (hx : 0 < x)
    (exres : xres = x * exp ((-b) * t)) :
    deriv (fun t ↦ x * exp ((-b) * t)) t = (-b) * xres := by
  subst exres
  have hder : HasDerivAt (fun t ↦ x * exp ((-b) * t)) _ t :=
    ((hasDerivAt_id' _).const_mul (-b)).exp.const_mul x
  rw [hder.deriv]
  ring

/-- At the end of a set pulse of duration A/a, the set solution starting from x has the value Sx = 1 − p + p·x. -/
theorem state_after_set_pulse (A a x p Sx : ℝ) (hA : 0 < A) (ha : 0 < a) (hx : 0 < x) (ep : p = exp (-A))
    (eSx : Sx = 1 - p + p * x) :
    1 - (1 - x) * exp ((-a) * (A / a)) = Sx := by
  subst eSx ep
  field_simp
  ring

/-- At the end of a reset pulse of duration B/b, the reset solution starting from x has the value Rx = q·x. -/
theorem state_after_reset_pulse (B b x q Rx : ℝ) (hB : 0 < B) (hb : 0 < b) (hx : 0 < x) (eq : q = exp (-B))
    (eRx : Rx = q * x) :
    x * exp ((-b) * (B / b)) = Rx := by
  subst eRx eq
  field_simp

/-- One set pulse changes the state x by (1 − p)(1 − x). -/
theorem set_step_proportional_to_distance_from_upper_bound (A x p Sx : ℝ) (hA : 0 < A) (hx : 0 < x) (ep : p = exp (-A)) (eSx : Sx = 1 - p + p * x) :
    Sx - x = (1 - p) * (1 - x) := by
  subst eSx ep
  ring

/-- One reset pulse changes the state x by −(1 − q)·x. -/
theorem reset_step_proportional_to_state (B x q Rx : ℝ) (hB : 0 < B) (hx : 0 < x) (eq : q = exp (-B)) (eRx : Rx = q * x) :
    Rx - x = (-(1 - q)) * x := by
  subst eRx eq
  ring

/-- A reset pulse followed by a set pulse takes the state x to 1 − p + lam·x. -/
theorem state_after_reset_then_set (A B x q Rx lam p : ℝ) (hA : 0 < A) (hB : 0 < B) (hx : 0 < x) (eq : q = exp (-B))
    (eRx : Rx = q * x) (elam : lam = exp ((-A) - B)) (ep : p = exp (-A)) :
    1 - exp (-A) + exp (-A) * Rx = 1 - p + lam * x := by
  subst ep elam eRx eq
  simp only [Real.exp_add, Real.exp_sub, Real.exp_neg]
  field_simp

/-- A set pulse followed by a reset pulse takes the state x to q(1 − p) + lam·x. -/
theorem state_after_set_then_reset (A B x p Sx lam q : ℝ) (hA : 0 < A) (hB : 0 < B) (hx : 0 < x) (ep : p = exp (-A))
    (eSx : Sx = 1 - p + p * x) (elam : lam = exp ((-A) - B)) (eq : q = exp (-B)) :
    exp (-B) * Sx = q * (1 - p) + lam * x := by
  subst eq elam eSx ep
  simp only [Real.exp_add, Real.exp_sub, Real.exp_neg]
  field_simp

/-- The state after reset then set, minus the state after set then reset, is (1 − p)(1 − q), independent of the common initial state x. -/
theorem pulse_order_difference_independent_of_state (A B x q Rx p Sx : ℝ) (hA : 0 < A) (hB : 0 < B) (hx : 0 < x) (eq : q = exp (-B))
    (eRx : Rx = q * x) (ep : p = exp (-A)) (eSx : Sx = 1 - p + p * x) :
    1 - exp (-A) + exp (-A) * Rx - exp (-B) * Sx = (1 - p) * (1 - q) := by
  subst eSx ep eRx eq
  ring

/-- Multiplying the post-set level ustar = (1 − exp(−A))/(1 − exp(−A − B)) by the reset factor exp(−B) gives the post-reset level vstar = (exp(A) − 1)/(exp(A + B) − 1). -/
theorem reset_takes_periodic_set_level_to_reset_level (A B ustar vstar : ℝ) (hA : 0 < A) (hB : 0 < B) (hne : 1 - exp ((-A) - B) ≠ 0)
    (hne1 : exp (A + B) - 1 ≠ 0) (eustar : ustar = (1 - exp (-A)) / (1 - exp ((-A) - B)))
    (evstar : vstar = (exp A - 1) / (exp (A + B) - 1)) :
    exp (-B) * ustar = vstar := by
  subst evstar eustar
  simp only [Real.exp_add, Real.exp_sub, Real.exp_neg]
  field_simp

/-- The swing ustar − vstar between the post-set and post-reset levels equals (1 − p)(1 − q)/(1 − lam). -/
theorem swing_of_periodic_state (A B lam p q ustar vstar : ℝ) (hA : 0 < A) (hB : 0 < B) (hne : 1 - exp ((-A) - B) ≠ 0)
    (hne1 : exp (A + B) - 1 ≠ 0) (hne2 : 1 - lam ≠ 0) (elam : lam = exp ((-A) - B))
    (ep : p = exp (-A)) (eq : q = exp (-B))
    (eustar : ustar = (1 - exp (-A)) / (1 - exp ((-A) - B)))
    (evstar : vstar = (exp A - 1) / (exp (A + B) - 1)) :
    ustar - vstar = (1 - p) * (1 - q) / (1 - lam) := by
  subst evstar eustar eq ep elam
  simp only [Real.exp_add, Real.exp_sub, Real.exp_neg]
  field_simp

/-- The state xav = xb + (x − xb)·exp(−(A + B)t) satisfies the averaged equation: its derivative with respect to the continuous cycle number t is A(1 − xav) − B·xav. -/
theorem averaged_solution_satisfies_rate_equation (A B t x xb xav : ℝ) (hA : 0 < A) (hB : 0 < B) (ht : 0 < t) (hx : 0 < x)
    (exb : xb = A / (A + B)) (exav : xav = xb + (x - xb) * exp ((-(A + B)) * t)) :
    deriv (fun t ↦ A / (A + B) + (x - A / (A + B)) * exp ((-(A + B)) * t)) t = A * (1 - xav) - B * xav := by
  subst exav exb
  have hder : HasDerivAt (fun t ↦ A / (A + B) + (x - A / (A + B)) * exp ((-(A + B)) * t)) _ t :=
    (((hasDerivAt_id' _).const_mul (-(A + B))).exp.const_mul (x - A / (A + B))).const_add (A / (A + B))
  rw [hder.deriv]
  field_simp
  ring

end AMemristiveCellUnderAlternatingSet
